import Mathlib

/-!
# Weak-coupling bound states in one and two dimensions: the Green's function parameter t

Consider H = −Δ + gV in one or two dimensions, with V real, bounded and zero outside a bounded set, and g > 0 small. A bound state has eigenvalue −κ², with κ > 0. The Green's function of −Δ + κ² at distance r is e^(−κr)/(2κ) in one dimension and K₀(κr)/(2π) in two, where K₀ is the modified Bessel function of the second kind. It is split into a constant 1/t, which diverges as κ → 0, and a remainder. In one dimension, the setting of the first theorem, t = 2κ, so t/2 stands for κ. In two dimensions, the setting of the second theorem, 1/t = ln(1/(κ·ell))/(2π), where ell is a fixed positive reference length with κ·ell < 1. There exp(−2π/t)/ell stands for κ, and the derivative is taken with respect to t at fixed ell.
-/

open Real

namespace WeakCouplingBoundStatesInOne

/-- For r > 0 and t > 0, the one-dimensional Green's function e^(−κr)/(2κ) with κ = t/2 equals the constant 1/t plus the remainder (e^(−tr/2) − 1)/t. -/
theorem green_function_1d_eq_constant_add_remainder (r t : ℝ) (hr : 0 < r) (ht : 0 < t) :
    exp ((-(t / 2)) * r) / (2 * (t / 2)) = 1 / t + (exp ((-t) * r / 2) - 1) / t := by
  ring

/-- For t > 0 and ell > 0, the two-dimensional decay constant κ = exp(−2π/t)/ell has the derivative dκ/dt = 2π·exp(−2π/t)/(ell·t²), that is, 2πκ/t². -/
theorem deriv_kappa_2d_eq_two_pi_kappa_div_t_sq (t ell : ℝ) (ht : 0 < t) (hell : 0 < ell) :
    deriv (fun t ↦ exp ((-2) * π / t) / ell) t = 2 * π * exp ((-2) * π / t) / (ell * t ^ 2) := by
  have hder : HasDerivAt (fun t ↦ exp ((-2) * π / t) / ell) _ t :=
    ((hasDerivAt_const _ ((-2) * π)).fun_div (hasDerivAt_id' _) (by positivity)).exp.div_const ell
  rw [hder.deriv]
  ring

end WeakCouplingBoundStatesInOne
